import Mathlib

/-!
# Temperature of a mechanical mode coupled to a resistor through a biased capacitor

A mechanical mode (mass ms, stiffness at fixed voltage ks, viscous damping coefficient cs, bath temperature Ta) moves one plate of a capacitor (capacitance Cs) biased through a resistor Rs at temperature Tb. The coupling ns is the bias voltage times the derivative of capacitance with respect to displacement. The model is linear, with independent white thermal noises and k_B=1.

Further, w is an angular frequency, gs=cs/ms, taus=Rs·Cs, and w1sq is the squared undamped angular frequency at fixed charge. Taken as given are the electrical damping c_e(w)=ns²Rs/(1+(w·taus)²) and the stationary formulas for the kinetic temperature Tus=ms⟨velocity²⟩, the resistor's weight csts in it, and the mean circuit-to-mode power Pws.

The last three theorems concern a family with quality factor qs, r=ω₀·taus=1 and κ²=ns²/(ks·Cs)=1/qs, where ω₀²=ks/ms. They use units with ms=ks=Cs=1, so that Rs=1, cs=1/qs and ns=1/√qs.
-/

open Real

namespace TemperatureOfAMechanicalModeCoupled

/-- At the matched load Rs = 1/(w·Cs), the electrical damping coefficient at angular frequency w equals ns²/(2·w·Cs). -/
theorem electrical_damping_at_matched_load (ns Cs w : ℝ) (hns : 0 < ns) (hCs : 0 < Cs) (hw : 0 < w) :
    ns ^ 2 * (1 / (w * Cs)) / (1 + w ^ 2 * (1 / (w * Cs) * Cs) ^ 2) = ns ^ 2 / (2 * w * Cs) := by
  field_simp
  ring

/-- With the stationary formulas for Tus and Pws, the kinetic temperature minus the mechanical bath temperature equals ms·Pws/cs. -/
theorem kinetic_temperature_excess_eq_mass_mul_power_div_damping (ms cs ks ns Cs Rs Ta Tb gs taus w1sq csts Pws Tus : ℝ) (hms : 0 < ms) (hcs : 0 < cs)
    (hks : 0 < ks) (hns : 0 < ns) (hCs : 0 < Cs) (hRs : 0 < Rs) (hTa : 0 < Ta) (hTb : 0 < Tb)
    (egs : gs = cs / ms) (etaus : taus = Rs * Cs) (ew1sq : w1sq = (ks + ns ^ 2 / Cs) / ms)
    (ecsts : csts = ns ^ 2 * Rs / (1 + gs * taus + w1sq * taus ^ 2))
    (ePws : Pws = (Tb - Ta) / ms * cs * csts / (cs + csts))
    (eTus : Tus = (cs * Ta + csts * Tb) / (cs + csts)) :
    Tus - Ta = ms * Pws / cs := by
  subst eTus ePws ecsts ew1sq etaus egs
  field_simp
  ring

/-- In the family with r = 1 and κ² = 1/qs, the mean of Ta and Tb weighted by the dampings cs and c_e(ω₀) equals Ta + (Tb − Ta)/3 for every quality factor qs. -/
theorem family_damping_weighted_temperature_eq_one_third_point (Ta Tb qs : ℝ) (hTa : 0 < Ta) (hTb : 0 < Tb) (hqs : 0 < qs) :
    (1 / qs * Ta + (1 / √qs) ^ 2 * 1 / (1 + 1 / 1 * (1 * 1) ^ 2) * Tb) / (1 / qs + (1 / √qs) ^ 2 * 1 / (1 + 1 / 1 * (1 * 1) ^ 2)) = Ta + (Tb - Ta) / 3 := by
  field_simp
  rw [Real.sq_sqrt (by positivity)]
  ring

/-- In the same family, the quantity (r/qs + κ²r²)/(1 + r²), which is the expression for the relative excess of c_e(ω₀) over csts, equals 1/qs. -/
theorem family_weight_correction_eq_inverse_quality_factor (qs : ℝ) (hqs : 0 < qs) :
    (√(1 / 1) * (1 * 1) / (√(1 / 1) / (1 / qs / 1)) + (1 / √qs) ^ 2 / (1 * 1) * (√(1 / 1) * (1 * 1)) ^ 2) / (1 + (√(1 / 1) * (1 * 1)) ^ 2) = 1 / qs := by
  field_simp
  rw [Real.sq_sqrt (by positivity)]
  ring

/-- In the same family, the kinetic temperature, given by the mean of Ta and Tb weighted by cs and csts, equals Ta + (qs/(3·qs + 2))·(Tb − Ta). -/
theorem family_kinetic_temperature_closed_form (Ta Tb qs : ℝ) (hTa : 0 < Ta) (hTb : 0 < Tb) (hqs : 0 < qs) :
    (1 / qs * Ta + (1 / √qs) ^ 2 * 1 / (1 + 1 / qs / 1 * (1 * 1) + (1 + (1 / √qs) ^ 2 / 1) / 1 * (1 * 1) ^ 2) * Tb) / (1 / qs + (1 / √qs) ^ 2 * 1 / (1 + 1 / qs / 1 * (1 * 1) + (1 + (1 / √qs) ^ 2 / 1) / 1 * (1 * 1) ^ 2)) = Ta + qs / (3 * qs + 2) * (Tb - Ta) := by
  field_simp
  rw [Real.sq_sqrt (by positivity)]
  ring

end TemperatureOfAMechanicalModeCoupled
